import Mathlib

/-!
# Liquid and vapour densities near a critical point with pressure mixing

A pure fluid is slightly below its critical temperature T_c, at x = 1 − T/T_c. Its scaled pressure is p = (P − P_c)/(ρ_c k_B T_c), and nu = (μ − μ_c)/(k_B T_c) + a x²/2 is its scaled chemical potential μ (per molecule) with a background term, a being constant. The premise is the scaling relation p − nu + s0·x = G, where G depends on x and on the ordering field H = nu + s1·x + ks·p. Here s0, s1 and ks are positive constants, and ks mixes pressure into H. At fixed x, G is taken as linear in H, G = G0 + gg·H, with value G0 at H = 0 and slope gg.

On the saturation line H = 0, the slope ∂G/∂H is +bb for the liquid and −bb for the vapour. The densities of liquid and vapour, divided by the critical density ρ_c, are rLb and rVb.
-/

open Real

namespace LiquidAndVapourDensitiesNearA

/-- With G linear in H, the derivative of the scaled pressure p with respect to nu at fixed temperature is (1 + gg)/(1 − ks·gg). -/
theorem deriv_scaled_pressure_wrt_potential (x ks s0 s1 nu gg G0 : ℝ) (hx : 0 < x) (hks : 0 < ks) (hs0 : 0 < s0) (hs1 : 0 < s1)
    (hnu : 0 < nu) (hgg : 0 < gg) (hG0 : 0 < G0) (hne : 1 - ks * gg ≠ 0) :
    deriv (fun nu ↦ (nu - s0 * x + gg * (nu + s1 * x) + G0) / (1 - ks * gg)) nu = (1 + gg) / (1 - ks * gg) := by
  have hder : HasDerivAt (fun nu ↦ (nu - s0 * x + gg * (nu + s1 * x) + G0) / (1 - ks * gg)) _ nu :=
    ((((hasDerivAt_id' _).sub_const (s0 * x)).fun_add (((hasDerivAt_id' _).add_const (s1 * x)).const_mul gg)).add_const G0).div_const (1 - ks * gg)
  rw [hder.deriv]
  ring

/-- If the reduced densities are rLb = (1 + bb)/(1 − ks·bb) for the liquid and rVb = (1 − bb)/(1 + ks·bb) for the vapour, their mean exceeds 1 by ks(1 + ks)bb²/(1 − ks²bb²). -/
theorem coexistence_diameter_sub_one (ks bb rLb rVb : ℝ) (hks : 0 < ks) (hbb : 0 < bb) (hne : 1 - ks * bb ≠ 0)
    (hne1 : 1 - ks ^ 2 * bb ^ 2 ≠ 0) (erLb : rLb = (1 + bb) / (1 - ks * bb))
    (erVb : rVb = (1 - bb) / (1 + ks * bb)) :
    (rLb + rVb) / 2 - 1 = ks * (1 + ks) * bb ^ 2 / (1 - ks ^ 2 * bb ^ 2) := by
  subst erVb erLb
  grind

/-- For the same two reduced densities, half the difference between liquid and vapour is (1 + ks)bb/(1 − ks²bb²). -/
theorem coexistence_half_width (ks bb rLb rVb : ℝ) (hks : 0 < ks) (hbb : 0 < bb) (hne : 1 - ks * bb ≠ 0)
    (hne1 : 1 - ks ^ 2 * bb ^ 2 ≠ 0) (erLb : rLb = (1 + bb) / (1 - ks * bb))
    (erVb : rVb = (1 - bb) / (1 + ks * bb)) :
    (rLb - rVb) / 2 = (1 + ks) * bb / (1 - ks ^ 2 * bb ^ 2) := by
  subst erVb erLb
  grind

end LiquidAndVapourDensitiesNearA
